import Mathlib

/-!
# Faraday A and C terms in magnetic circular dichroism

Light travels along a magnetic field B; left and right circular light respectively raise and lower the angular momentum projection M by one. With b = μ_B·B, the levels M = ±1 shift by ±gs·b (gs is the g factor), and their lines move rigidly, keeping the unit-area Gaussian shape f(En) = exp(−(En/Gs)²)/(Gs√π). En is the photon energy measured from the zero-field band centre, Gs the 1/e half-width, x = En/Gs and u = gs·b/Gs. A degenerate excited pair gives the Faraday A term. A ground doublet gives the C term through Boltzmann populations, with w = gs·b/kT. For a planar molecule whose axis is tilted by angle th from the field, the transition to M = +1 is taken to have left and right strengths ds(1 ± cos th)²/4, where ds is its squared transition dipole when aligned.
-/

open Real

namespace FaradayAAndCTermsIn

/-- For En > 0, the left-minus-right line shape f(En − gs·b) − f(En + gs·b) has a derivative with respect to b at zero field equal to −2·gs times df/dEn. -/
theorem a_term_field_slope_eq_neg_two_g_mul_lineshape_deriv (gs Gs En : ℝ) (hgs : 0 < gs) (hGs : 0 < Gs) (hEn : 0 < En) :
    deriv (fun b ↦ (exp (-((En - gs * b) / Gs) ^ 2) - exp (-((En + gs * b) / Gs) ^ 2)) / (Gs * √π)) 0 = (-2) * gs * deriv (fun En ↦ exp (-(En / Gs) ^ 2) / (Gs * √π)) En := by
  have hder1 : HasDerivAt (fun b ↦ (exp (-((En - gs * b) / Gs) ^ 2) - exp (-((En + gs * b) / Gs) ^ 2)) / (Gs * √π)) _ 0 :=
    ((((((hasDerivAt_id' _).const_mul gs).const_sub En).div_const Gs).fun_pow 2).fun_neg.exp.fun_sub (((((hasDerivAt_id' _).const_mul gs).const_add En).div_const Gs).fun_pow 2).fun_neg.exp).div_const (Gs * √π)
  have hder2 : HasDerivAt (fun En ↦ exp (-(En / Gs) ^ 2) / (Gs * √π)) _ En :=
    (((hasDerivAt_id' _).div_const Gs).fun_pow 2).fun_neg.exp.div_const (Gs * √π)
  rw [hder1.deriv, hder2.deriv]
  ring

/-- For x > 0, the reduced A-term signal exp(−(x − u)²) − exp(−(x + u)²) has derivative 4x·exp(−x²) with respect to the reduced field u at u = 0. -/
theorem reduced_a_term_signal_slope_at_zero_field (x : ℝ) (hx : 0 < x) :
    deriv (fun u ↦ exp (-(x - u) ^ 2) - exp (-(x + u) ^ 2)) 0 = 4 * x * exp (-x ^ 2) := by
  have hder : HasDerivAt (fun u ↦ exp (-(x - u) ^ 2) - exp (-(x + u) ^ 2)) _ 0 :=
    (((hasDerivAt_id' _).const_sub x).fun_pow 2).fun_neg.exp.fun_sub (((hasDerivAt_id' _).const_add x).fun_pow 2).fun_neg.exp
  rw [hder.deriv]
  ring

/-- The Boltzmann population exp(w)/(exp(w) + exp(−w)) of the lower level of the ground doublet equals (1 + tanh w)/2. -/
theorem lower_zeeman_level_population_eq_half_one_add_tanh (w : ℝ) (hw : 0 < w) :
    exp w / (exp w + exp (-w)) = (1 + tanh w) / 2 := by
  simp only [Real.sinh_eq, Real.cosh_eq, Real.tanh_eq_sinh_div_cosh]
  field_simp
  ring

/-- For the tilted planar molecule, the left strength ds(1 + cos th)²/4 minus the right strength ds(1 − cos th)²/4 equals ds·cos th. -/
theorem tilted_left_right_strength_difference (th ds : ℝ) (hth : 0 < th) (hds : 0 < ds) :
    ds * (1 + cos th) ^ 2 / 4 - ds * (1 - cos th) ^ 2 / 4 = ds * cos th := by
  ring

/-- For the tilted planar molecule, the left and right strengths add up to ds(1 + cos² th)/2. -/
theorem tilted_left_right_strength_sum (th ds : ℝ) (hth : 0 < th) (hds : 0 < ds) :
    ds * (1 + cos th) ^ 2 / 4 + ds * (1 - cos th) ^ 2 / 4 = ds * (1 + (cos th) ^ 2) / 2 := by
  ring

end FaradayAAndCTermsIn
